import Mathlib

/-!
# Hydrogen passivation and thermal dissociation of Pb centres at a Si/SiO₂ interface

At a Si/SiO₂ interface, a fraction f of identical, independent Pb centres (silicon dangling bonds) is active; the rest are capped with hydrogen. At constant temperature T and H₂ concentration h, with released atomic H removed, the assumed rate equation is df/dt = k_d(1 − f) − k_f·h·f. The passivation and dissociation rate constants follow Arrhenius laws with constant prefactors and activation energies E1, E2: k_f = A_f·exp(−E1/(k_B·T)), k_d = A_d·exp(−E2/(k_B·T)).

Here tt is the time t, f0 the initial active fraction, ra = k_f·h, rb = k_d, tau = k_d·t, r = k_f·h/k_d, ep = 1/r and sv = k_f·h·t. In the last two theorems temperature varies at fixed h, and r, ra, rb instead denote prefactors: r = A_f·h/A_d, ra = A_f·h, rb = A_d. There b = 1/(k_B·T) and u = (E2 − E1)/(k_B·T).
-/

open Real

namespace HydrogenPassivationAndThermalDissociationOf

/-- The active fraction f = f∞ + (f0 − f∞)·exp(−(ra + rb)·tt), with steady state f∞ = rb/(ra + rb), satisfies the rate equation df/dtt = rb·(1 − f) − ra·f. -/
theorem exponential_relaxation_solves_rate_equation (tt ra rb f0 : ℝ) (htt : 0 < tt) (hra : 0 < ra) (hrb : 0 < rb) (hf0 : 0 < f0) :
    deriv (fun tt ↦ rb / (ra + rb) + (f0 - rb / (ra + rb)) * exp ((-(ra + rb)) * tt)) tt = rb * (1 - (rb / (ra + rb) + (f0 - rb / (ra + rb)) * exp ((-(ra + rb)) * tt))) - ra * (rb / (ra + rb) + (f0 - rb / (ra + rb)) * exp ((-(ra + rb)) * tt)) := by
  have hder : HasDerivAt (fun tt ↦ rb / (ra + rb) + (f0 - rb / (ra + rb)) * exp ((-(ra + rb)) * tt)) _ tt :=
    (((hasDerivAt_id' _).const_mul (-(ra + rb))).exp.const_mul (f0 - rb / (ra + rb))).const_add (rb / (ra + rb))
  rw [hder.deriv]
  field_simp
  ring

/-- At time zero, the exponentially relaxing active fraction equals f0. -/
theorem exponential_relaxation_starts_at_initial_fraction (ra rb f0 : ℝ) (hra : 0 < ra) (hrb : 0 < rb) (hf0 : 0 < f0) :
    rb / (ra + rb) + (f0 - rb / (ra + rb)) * exp ((-(ra + rb)) * 0) = f0 := by
  norm_num

/-- The active fraction for a fully capped start, f = [1 − exp(−(1 + r)·tau)]/(1 + r), satisfies df/dtau = 1 − (1 + r)·f. -/
theorem capped_start_solves_dimensionless_rate_equation (tau r : ℝ) (htau : 0 < tau) (hr : 0 < r) :
    deriv (fun tau ↦ (1 - exp ((-(1 + r)) * tau)) / (1 + r)) tau = 1 - (1 + r) * (1 - exp ((-(1 + r)) * tau)) / (1 + r) := by
  have hder : HasDerivAt (fun tau ↦ (1 - exp ((-(1 + r)) * tau)) / (1 + r)) _ tau :=
    (((hasDerivAt_id' _).const_mul (-(1 + r))).exp.const_sub 1).div_const (1 + r)
  rw [hder.deriv]
  field_simp
  ring

/-- For a fully capped start and fixed tau, the derivative of the active fraction with respect to the scaled H₂ concentration r, at r = 0, is −[1 − (1 + tau)·exp(−tau)]. -/
theorem first_order_hydrogen_correction_to_active_fraction (tau : ℝ) (htau : 0 < tau) :
    deriv (fun r ↦ (1 - exp ((-(1 + r)) * tau)) / (1 + r)) 0 = -(1 - (1 + tau) * exp (-tau)) := by
  have hder : HasDerivAt (fun r ↦ (1 - exp ((-(1 + r)) * tau)) / (1 + r)) _ 0 :=
    ((((hasDerivAt_id' _).const_add 1).fun_neg.mul_const tau).exp.const_sub 1).fun_div ((hasDerivAt_id' _).const_add 1) (by positivity)
  rw [hder.deriv]
  ring

/-- For a fully capped start, the capped fraction 1 − f equals [r + exp(−(1 + r)·tau)]/(1 + r). -/
theorem capped_fraction_is_constant_plus_decaying_term (tau r : ℝ) (htau : 0 < tau) (hr : 0 < r) :
    1 - (1 - exp ((-(1 + r)) * tau)) / (1 + r) = (r + exp ((-(1 + r)) * tau)) / (1 + r) := by
  field_simp
  ring

/-- With r = 1/ep and tau = ep·sv, the active fraction starting from f0 equals f0·exp(−(1 + ep)·sv) + [ep/(1 + ep)]·[1 − exp(−(1 + ep)·sv)]. -/
theorem active_fraction_in_passivation_time_variable (sv ep f0 : ℝ) (hsv : 0 < sv) (hep : 0 < ep) (hf0 : 0 < f0) :
    1 / (1 + 1 / ep) + (f0 - 1 / (1 + 1 / ep)) * exp ((-(1 + 1 / ep)) * (ep * sv)) = f0 * exp ((-(1 + ep)) * sv) + ep / (1 + ep) * (1 - exp ((-(1 + ep)) * sv)) := by
  field_simp
  ring

/-- The steady-state active fraction 1/(1 + r·exp(u)), where r = A_f·h/A_d, has derivative −r/(1 + r)² with respect to u = (E2 − E1)/(k_B·T) at u = 0. -/
theorem steady_state_first_order_high_temperature_coefficient (r : ℝ) (hr : 0 < r) :
    deriv (fun u ↦ 1 / (1 + r * exp u)) 0 = (-r) / (1 + r) ^ 2 := by
  have hder : HasDerivAt (fun u ↦ 1 / (1 + r * exp u)) _ 0 :=
    (hasDerivAt_const _ 1).fun_div (((hasDerivAt_id' _).exp.const_mul r).const_add 1) (by positivity)
  rw [hder.deriv]
  norm_num

/-- For the relaxation rate Γ = ra·exp(−b·E1) + rb·exp(−b·E2), the apparent activation energy −d(ln Γ)/db equals f∞·E2 + (1 − f∞)·E1, where f∞ = rb·exp(−b·E2)/Γ is the steady-state active fraction. -/
theorem apparent_activation_energy_is_weighted_mean (ra rb b E1 E2 : ℝ) (hra : 0 < ra) (hrb : 0 < rb) (hb : 0 < b) (hE1 : 0 < E1)
    (hE2 : 0 < E2) :
    -deriv (fun b ↦ log (ra * exp ((-b) * E1) + rb * exp ((-b) * E2))) b = E2 * rb * exp ((-b) * E2) / (ra * exp ((-b) * E1) + rb * exp ((-b) * E2)) + E1 * (1 - rb * exp ((-b) * E2) / (ra * exp ((-b) * E1) + rb * exp ((-b) * E2))) := by
  have hder : HasDerivAt (fun b ↦ log (ra * exp ((-b) * E1) + rb * exp ((-b) * E2))) _ b :=
    ((((hasDerivAt_id' _).fun_neg.mul_const E1).exp.const_mul ra).fun_add (((hasDerivAt_id' _).fun_neg.mul_const E2).exp.const_mul rb)).log (by positivity)
  rw [hder.deriv]
  field_simp
  ring

end HydrogenPassivationAndThermalDissociationOf
